import Mathlib

/-!
# Breakdown of an oxide film with Gaussian thickness fluctuations

An oxide film is modelled as columns of cells. At time t each cell is defective independently with probability p = (t/τ)^g, where t < τ, and a column fails when all its cells are defective. Column heights H, counted in cells, are Gaussian with mean m and standard deviation w, and the failure law p^H is extended to all real H.

The logarithms of time are u = ln t and T = ln τ, with both times in the same unit, and La = −ln p = g·(T − u). Averaging p^H over the heights gives the mean column failure probability q, with ln q = −m·La + w²·La²/2. Weighted by p^H, the heights have mean m − w²·La. For N columns and small q, the Weibull ordinate is ln N + ln q, so its slope against u is that of ln q. The length d is half the width of an interval in u.
-/

open Real

namespace BreakdownOfAnOxideFilmWith

/-- The derivative of ln q with respect to the logarithm of time is g times the mean column height weighted by p^H. -/
theorem deriv_log_column_failure_probability (m w g T u : ℝ) (hm : 0 < m) (hw : 0 < w) (hg : 0 < g) (hT : 0 < T) (hu : 0 < u) :
    deriv (fun u ↦ (-m) * g * (T - u) + w ^ 2 * g ^ 2 * (T - u) ^ 2 / 2) u = g * (m - w ^ 2 * g * (T - u)) := by
  have hder : HasDerivAt (fun u ↦ (-m) * g * (T - u) + w ^ 2 * g ^ 2 * (T - u) ^ 2 / 2) _ u :=
    (((hasDerivAt_id' _).const_sub T).const_mul ((-m) * g)).fun_add (((((hasDerivAt_id' _).const_sub T).fun_pow 2).const_mul (w ^ 2 * g ^ 2)).div_const 2)
  rw [hder.deriv]
  ring

/-- The square of the mean column height weighted by p^H equals the square of the film's mean height minus 2w² times −ln q. -/
theorem weighted_mean_height_sq (m w La : ℝ) (hm : 0 < m) (hw : 0 < w) (hLa : 0 < La) :
    (m - w ^ 2 * La) ^ 2 = m ^ 2 - 2 * w ^ 2 * (m * La - w ^ 2 * La ^ 2 / 2) := by
  ring

/-- Between two points at equal distances d on either side of u, the chord of ln q against the logarithm of time has slope g·(m − w²·La), with La taken at the midpoint u. -/
theorem chord_slope_eq_midpoint_slope (m w g T u d : ℝ) (hm : 0 < m) (hw : 0 < w) (hg : 0 < g) (hT : 0 < T) (hu : 0 < u)
    (hd : 0 < d) :
    ((-m) * g * (T - u - d) + w ^ 2 * g ^ 2 * (T - u - d) ^ 2 / 2 - ((-m) * g * (T - u + d) + w ^ 2 * g ^ 2 * (T - u + d) ^ 2 / 2)) / (2 * d) = g * (m - w ^ 2 * g * (T - u)) := by
  field_simp
  ring

end BreakdownOfAnOxideFilmWith
